import Mathlib

/-!
# Heat carried upward by a counterflow in a vertical gas gap: two algebraic steps

Gas fills a closed vertical gap of width W between isothermal walls differing in temperature by ΔT. The flow is steady, laminar and Boussinesq, without slip, and has a core where velocity and temperature are independent of height.

Here x is the distance from the warm wall divided by W, and Uv = gβΔT·W²/ν is the velocity scale (g gravitational acceleration, β thermal expansion coefficient, ν kinematic viscosity). In the core, the temperature relative to the walls' mean is θ = ΔT(1/2 − x) and the upward velocity is w = (Uv/12)x(1 − x)(1 − 2x). The upward enthalpy current is proportional to ∫wθ dx.

The velocity also minimizes F, half the viscous dissipation minus the buoyancy power, per unit height and depth. For mode number n, an and bn are the coefficients of sin(nπx) in w and θ/ΔT. The dynamic viscosity is μ.
-/

open Real

namespace HeatCarriedUpwardByACounterflow

/-- For x > 0, the dimensionless integrand of the enthalpy current, x(1 − x)(1 − 2x)², expands to x − 5x² + 8x³ − 4x⁴. -/
theorem enthalpy_current_integrand_expansion (x : ℝ) (hx : 0 < x) :
    x * (1 - x) * (1 - 2 * x) ^ 2 = x - 5 * x ^ 2 + 8 * x ^ 3 - 4 * x ^ 4 := by
  ring

/-- For positive n, an, bn and Uv, the contribution of one sine mode to F in units of μ/W, (nπ)²·an²/4 − Uv·an·bn/2, equals the completed-square form [(nπ·an − Uv·bn/(nπ))² − Uv²·bn²/(nπ)²]/4. -/
theorem power_functional_mode_completed_square (n an bn Uv : ℝ) (hn : 0 < n) (han : 0 < an) (hbn : 0 < bn) (hUv : 0 < Uv) :
    (n * π) ^ 2 * an ^ 2 / 4 - Uv * an * bn / 2 = ((n * π * an - Uv * bn / (n * π)) ^ 2 - Uv ^ 2 * bn ^ 2 / (n * π) ^ 2) / 4 := by
  field_simp
  ring

end HeatCarriedUpwardByACounterflow
